import Mathlib

/-!
# Laser-driven electron recollision: derivatives of the action of the returning electron

An electron is released at time tᵢ and returns to its ion at tᵣ, moving non-relativistically in a uniform laser field alone. In atomic units the vector potential is A(t) = −A₀ sin ωt, and the ponderomotive energy is Uₚ = A₀²/4. The symbols are th = θ = ω(tᵣ − tᵢ)/2, half the phase of the flight; mu = μ = ω(tᵣ + tᵢ)/2, the mean phase; aa = a = sin θ; and bb = b = sin θ/θ − cos θ.

For a flight that ends at its starting point, the time integral of the kinetic energy is the action W = (2Uₚ/ω)[θ − sin²θ/θ + C(θ) cos 2μ], with C = ab. This form is taken as given. The kinetic energies at release and return are Eᵢ = −∂W/∂tᵢ and Eᵣ = ∂W/∂tᵣ, so the μ-derivative of ωW/Uₚ at fixed θ is (Eᵣ − Eᵢ)/Uₚ.
-/

open Real

namespace LaserDrivenElectronRecollisionDerivativesOf

/-- For θ > 0, the coefficient C(θ) = sin θ (sin θ/θ − cos θ) of cos 2μ in the bracket of the action has the derivative a² − b² with respect to θ. -/
theorem action_cos_coefficient_deriv_half_flight_phase (th aa bb : ℝ) (hth : 0 < th) (eaa : aa = sin th) (ebb : bb = sin th / th - cos th) :
    deriv (fun th ↦ sin th * (sin th / th - cos th)) th = aa ^ 2 - bb ^ 2 := by
  subst ebb eaa
  have hder : HasDerivAt (fun th ↦ sin th * (sin th / th - cos th)) _ th :=
    (hasDerivAt_id' _).sin.fun_mul (((hasDerivAt_id' _).sin.fun_div (hasDerivAt_id' _) (by positivity)).fun_sub (hasDerivAt_id' _).cos)
  rw [hder.deriv]
  field_simp
  ring

/-- For θ > 0 and μ > 0, the derivative of the scaled action ωW/Uₚ = 2[θ − sin²θ/θ + C(θ) cos 2μ] with respect to the mean phase μ, at fixed θ, is −4ab sin 2μ. -/
theorem scaled_action_deriv_mean_phase (th mu aa bb : ℝ) (hth : 0 < th) (hmu : 0 < mu) (eaa : aa = sin th)
    (ebb : bb = sin th / th - cos th) :
    deriv (fun mu ↦ 2 * (th - (sin th) ^ 2 / th + sin th * (sin th / th - cos th) * cos (2 * mu))) mu = (-4) * aa * bb * sin (2 * mu) := by
  subst ebb eaa
  have hder : HasDerivAt (fun mu ↦ 2 * (th - (sin th) ^ 2 / th + sin th * (sin th / th - cos th) * cos (2 * mu))) _ mu :=
    ((((hasDerivAt_id' _).const_mul 2).cos.const_mul (sin th * (sin th / th - cos th))).const_add (th - (sin th) ^ 2 / th)).const_mul 2
  rw [hder.deriv]
  ring

end LaserDrivenElectronRecollisionDerivativesOf
